import Mathlib

/-!
# Effective mass in a crystal with mass disorder

In a harmonic crystal with equivalent sites of cubic symmetry and fixed force constants, each site independently carries a defect of mass M′ with probability cs, otherwise a host atom of mass M. Here es = 1 − M′/M, and w2 = ω² is the squared frequency. An effective medium has the mass M(1 − s) on every site; its Taylor equation is s − cs·es = s(es − s)·w2·g. With the host mode density ν(w), g = ∫ν(w)dw/(ω²(1 − s) − w²), taken at s = 0 in the average T-matrix approximation (ATA). There, ata is the average single-site T-matrix in the pure host, divided by Mω². After exchange of host and defect, es and s become e2 and s2. The model density ν ∝ w²√(w_m² − w²) has cutoff w_m, with ys = ω²/w_m² and gs = w_m²·g; qs abbreviates 1 − (1 − cs)·es, and k0 to k3 are polynomial coefficients.
-/

open Real

namespace EffectiveMassInACrystalWith

/-- For the average single-site T-matrix ata = cs·es/(1 − es·w2·g), the ATA mass parameter ata/(1 + ata·w2·g) equals cs·es/(1 − (1 − cs)·es·w2·g). -/
theorem ata_mass_parameter_from_average_t_matrix (cs es g w2 ata : ℝ) (hcs : 0 < cs) (hes : 0 < es) (hg : 0 < g) (hw2 : 0 < w2)
    (hne : 1 - es * w2 * g ≠ 0) (hne1 : 1 + ata * w2 * g ≠ 0)
    (hne2 : 1 - (1 - cs) * es * w2 * g ≠ 0) (eata : ata = cs * es / (1 - es * w2 * g)) :
    ata / (1 + ata * w2 * g) = cs * es / (1 - (1 - cs) * es * w2 * g) := by
  subst eata
  field_simp
  ring

/-- When host and defect exchange roles, with g replaced by (1 − es)·g, the difference between the two sides of the Taylor equation is only divided by 1 − es. -/
theorem taylor_equation_residual_under_host_defect_exchange (cs es s g w2 e2 s2 : ℝ) (hcs : 0 < cs) (hes : 0 < es) (hs : 0 < s) (hg : 0 < g)
    (hw2 : 0 < w2) (hne : 1 - es ≠ 0) (ee2 : e2 = (-es) / (1 - es))
    (es2 : s2 = (s - es) / (1 - es)) :
    s2 - (1 - cs) * e2 - s2 * (e2 - s2) * w2 * (1 - es) * g = (s - cs * es - s * (es - s) * w2 * g) / (1 - es) := by
  subst es2 ee2
  field_simp
  ring

/-- With gs taken from the Taylor equation, the expression gs² − 8(2·ys·(1 − s) − 1)·gs + 16, multiplied by ys²·s²·(es − s)², equals a polynomial in s of degree at most three with the coefficients k0 to k3. -/
theorem model_density_quadratic_reduces_to_cubic (cs es ys s gs k0 k1 qs k2 k3 : ℝ) (hcs : 0 < cs) (hes : 0 < es) (hys : 0 < ys)
    (hs : 0 < s) (hne : ys * s * (es - s) ≠ 0)
    (egs : gs = (s - cs * es) / (ys * s * (es - s))) (ek0 : k0 = cs ^ 2 * es ^ 2)
    (ek1 : k1 = 16 * ys ^ 2 * cs * es ^ 2 - 8 * ys * cs * es ^ 2 - 2 * cs * es)
    (eqs : qs = 1 - (1 - cs) * es)
    (ek2 : k2 = 1 + 8 * ys * es * (1 + cs) - 16 * ys ^ 2 * es * (cs + qs))
    (ek3 : k3 = 16 * ys ^ 2 * qs - 8 * ys) :
    (gs ^ 2 - 8 * (2 * ys * (1 - s) - 1) * gs + 16) * ys ^ 2 * s ^ 2 * (es - s) ^ 2 = k3 * s ^ 3 + k2 * s ^ 2 + k1 * s + k0 := by
  subst ek3 ek2 eqs ek1 ek0 egs
  grind

end EffectiveMassInACrystalWith
